import Mathlib

/-!
# Atom and radical balances in the H₂ + F₂ chain reaction

F₂ and H₂ react in He at fixed temperature through six steps only, each listed with its mass-action rate (events per volume and time) and rate coefficient:

F₂+M → 2F+M (vi, si)
F+H₂ → HF+H (v1, s1)
H+F₂ → HF+F (v2, s2)
2F+M → F₂+M (vt, st)
H+F+M → HF+M (vx, sx)
2H+M → H₂+M (vh, sh)

M is any collision partner. The number densities [F], [H], [F₂], [H₂], [M] are yF, yH, yA, yB, yM. The time derivatives of [F], [H], [F₂], [H₂], [HF] are dF, dH, dF2, dH2, dHF, treated as real numbers given by the balance equations.

In the last theorem the symbols are scaled: sx and sh are the coefficients above divided by st, and yH is [H]/F*, where F* = √(si·yA/st) is the steady F density without hydrogen.
-/

open Real

namespace AtomAndRadicalBalancesInThe

/-- The balances of F, HF and F₂ conserve fluorine atoms: the rates of change of [F] and [HF] plus twice that of [F₂] sum to zero. -/
theorem fluorine_atoms_conserved (si st sx s1 s2 yF yH yA yB yM v1 v2 vi vt vx dF dF2 dHF : ℝ) (hsi : 0 < si)
    (hst : 0 < st) (hsx : 0 < sx) (hs1 : 0 < s1) (hs2 : 0 < s2) (hyF : 0 < yF) (hyH : 0 < yH)
    (hyA : 0 < yA) (hyB : 0 < yB) (hyM : 0 < yM) (ev1 : v1 = s1 * yF * yB)
    (ev2 : v2 = s2 * yH * yA) (evi : vi = si * yA * yM) (evt : vt = st * yF ^ 2 * yM)
    (evx : vx = sx * yH * yF * yM) (edF : dF = 2 * vi - v1 + v2 - 2 * vt - vx)
    (edF2 : dF2 = (-vi) - v2 + vt) (edHF : dHF = v1 + v2 + vx) :
    dF + dHF + 2 * dF2 = 0 := by
  subst edHF edF2 edF evx evt evi ev2 ev1
  ring

/-- The balances of H, HF and H₂ conserve hydrogen atoms: the rates of change of [H] and [HF] plus twice that of [H₂] sum to zero. -/
theorem hydrogen_atoms_conserved (sx sh s1 s2 yF yH yA yB yM v1 v2 vh vx dH dH2 dHF : ℝ) (hsx : 0 < sx) (hsh : 0 < sh)
    (hs1 : 0 < s1) (hs2 : 0 < s2) (hyF : 0 < yF) (hyH : 0 < yH) (hyA : 0 < yA) (hyB : 0 < yB)
    (hyM : 0 < yM) (ev1 : v1 = s1 * yF * yB) (ev2 : v2 = s2 * yH * yA)
    (evh : vh = sh * yH ^ 2 * yM) (evx : vx = sx * yH * yF * yM)
    (edH : dH = v1 - v2 - vx - 2 * vh) (edH2 : dH2 = (-v1) + vh) (edHF : dHF = v1 + v2 + vx) :
    dH + dHF + 2 * dH2 = 0 := by
  subst edHF edH2 edH evx evh ev2 ev1
  ring

/-- The propagation rates v1 and v2 cancel in the sum of the F and H balances. The radical density [F] + [H] changes at twice the difference between the initiation rate vi and the total termination rate vt + vx + vh. -/
theorem propagation_cancels_in_radical_sum (si st sx sh s1 s2 yF yH yA yB yM v1 v2 vi vt vx dF vh dH : ℝ) (hsi : 0 < si)
    (hst : 0 < st) (hsx : 0 < sx) (hsh : 0 < sh) (hs1 : 0 < s1) (hs2 : 0 < s2) (hyF : 0 < yF)
    (hyH : 0 < yH) (hyA : 0 < yA) (hyB : 0 < yB) (hyM : 0 < yM) (ev1 : v1 = s1 * yF * yB)
    (ev2 : v2 = s2 * yH * yA) (evi : vi = si * yA * yM) (evt : vt = st * yF ^ 2 * yM)
    (evx : vx = sx * yH * yF * yM) (edF : dF = 2 * vi - v1 + v2 - 2 * vt - vx)
    (evh : vh = sh * yH ^ 2 * yM) (edH : dH = v1 - v2 - vx - 2 * vh) :
    dF + dH = 2 * (vi - vt - vx - vh) := by
  subst edH evh edF evx evt evi ev2 ev1
  ring

/-- The rate of HF formation equals twice the rate of F + H₂ → HF + H, minus twice the rate of H recombination, minus the rate of change of [H]. -/
theorem hf_rate_in_terms_of_h_balance (sx sh s1 s2 yF yH yA yB yM v1 v2 vh vx dH dHF : ℝ) (hsx : 0 < sx) (hsh : 0 < sh)
    (hs1 : 0 < s1) (hs2 : 0 < s2) (hyF : 0 < yF) (hyH : 0 < yH) (hyA : 0 < yA) (hyB : 0 < yB)
    (hyM : 0 < yM) (ev1 : v1 = s1 * yF * yB) (ev2 : v2 = s2 * yH * yA)
    (evh : vh = sh * yH ^ 2 * yM) (evx : vx = sx * yH * yF * yM)
    (edH : dH = v1 - v2 - vx - 2 * vh) (edHF : dHF = v1 + v2 + vx) :
    dHF = 2 * v1 - 2 * vh - dH := by
  subst edHF edH evx evh ev2 ev1
  ring

/-- When f = [F]/F* is set to 1 − yH, the scaled net radical production 1 − f² − sx·f·yH − sh·yH² equals (2 − sx)·yH + (sx − 1 − sh)·yH². Here sx, sh and yH are the scaled quantities. -/
theorem scaled_radical_production_at_unit_radical_sum (sx sh yH : ℝ) (hsx : 0 < sx) (hsh : 0 < sh) (hyH : 0 < yH) :
    1 - (1 - yH) ^ 2 - sx * (1 - yH) * yH - sh * yH ^ 2 = (2 - sx) * yH + (sx - 1 - sh) * yH ^ 2 := by
  ring

end AtomAndRadicalBalancesInThe
